import Mathlib

/-!
# On-resistance of a uniformly doped drift layer with a limited peak field

An n-type semiconductor drift layer with uniform, fully ionised donor density N blocks a voltage Vb while depleted of carriers. Its field is largest at one face, where it reaches the permitted value Em, and falls linearly with depth. In the on-state, current flows uniformly through the undepleted layer, with constant electron mobility mob. eps is the absolute permittivity of the semiconductor and q the elementary charge. Specific on-resistance means resistance times area; Rs is its value for peak field Em, and k is a factor by which this peak field is divided. In the first two theorems the layer is exactly as thick as its depletion width at the blocking voltage. In the third it may be thinner, with the field still finite at the far face; w is its thickness in units of Vb/Em.
-/

open Real

namespace OnResistanceOfAUniformlyDoped

/-- At the same blocking voltage, permittivity and mobility, the specific on-resistance 4·Vb²/(eps·mob·E³) for peak field E = Em/k is k³ times its value for peak field Em. -/
theorem on_resistance_ratio_eq_cube_of_field_reduction (Em eps mob Vb k Rs : ℝ) (hEm : 0 < Em) (heps : 0 < eps) (hmob : 0 < mob) (hVb : 0 < Vb)
    (hk : 0 < k) (eRs : Rs = 4 * Vb ^ 2 / (eps * mob * Em ^ 3)) :
    4 * Vb ^ 2 / (eps * mob * (Em / k) ^ 3) / Rs = k ^ 3 := by
  subst eRs
  field_simp

/-- With blocking voltage and specific on-resistance both expressed through the doping N and the peak field Em, the squared voltage divided by the resistance equals eps·mob·Em³/4, which does not contain N. -/
theorem voltage_sq_div_on_resistance_at_given_doping (Em eps mob q N : ℝ) (hEm : 0 < Em) (heps : 0 < eps) (hmob : 0 < mob) (hq : 0 < q)
    (hN : 0 < N) :
    (eps * Em ^ 2 / (2 * q * N)) ^ 2 / (eps * Em / (q ^ 2 * mob * N ^ 2)) = eps * mob * Em ^ 3 / 4 := by
  field_simp
  ring

/-- The specific on-resistance in units of Vb²/(eps·mob·Em³) is w³/(2(w − 1)), and its derivative with respect to the scaled thickness w is w²(2w − 3)/(2(w − 1)²). -/
theorem deriv_scaled_on_resistance_wrt_thickness (w : ℝ) (hw : 0 < w) (hne : 2 * (w - 1) ≠ 0) (hne1 : 2 * (w - 1) ^ 2 ≠ 0) :
    deriv (fun w ↦ w ^ 3 / (2 * (w - 1))) w = w ^ 2 * (2 * w - 3) / (2 * (w - 1) ^ 2) := by
  have hder : HasDerivAt (fun w ↦ w ^ 3 / (2 * (w - 1))) _ w :=
    ((hasDerivAt_id' _).fun_pow 3).fun_div (((hasDerivAt_id' _).sub_const 1).const_mul 2) hne
  rw [hder.deriv]
  field_simp
  ring

end OnResistanceOfAUniformlyDoped
